import Mathlib

/-!
# Limiting temperature for amorphisation by ion implantation

An ion entering a crystal leaves a cylinder of damage, whose cross-section is the nuclear stopping Sₙ (energy given to atomic collisions per unit path length) divided by a fixed energy density w. Mobile defects with migration energy U escape at the edge, so a rim is lost and an amorphous core remains. The rim thickness, calculated as for a flat edge, is L·exp(−U/(2kT)), with T the crystal temperature, k Boltzmann's constant and L a constant length. At the limiting temperature T_∞ the rim thickness equals the cylinder radius and the core vanishes; this requires L√(πw) > √Sₙ.

In the first theorem, b is U/(2k), s is T_∞, x is the temperature T, and the exponential is the rim thickness divided by the cylinder radius. In the second, s is Sₙ, g is L√(πw), u is U/k, and u / (2 * log (g / √s)) is T_∞.
-/

open Real

namespace LimitingTemperatureForAmorphisationByIon

/-- At the limiting temperature, the derivative of the ratio of rim thickness to cylinder radius with respect to temperature is U/(2kT_∞²). -/
theorem deriv_rim_ratio_at_limiting_temperature (b s : ℝ) (hb : 0 < b) (hs : 0 < s) :
    deriv (fun x ↦ exp (b * (1 / s - 1 / x))) s = b / s ^ 2 := by
  have hder : HasDerivAt (fun x ↦ exp (b * (1 / s - 1 / x))) _ s :=
    ((((hasDerivAt_const _ 1).fun_div (hasDerivAt_id' _) (by positivity)).const_sub (1 / s)).const_mul b).exp
  rw [hder.deriv]
  simp
  ring

/-- The nuclear stopping times the derivative of the limiting temperature with respect to the nuclear stopping equals kT_∞²/U. -/
theorem stopping_mul_deriv_limiting_temperature (s g u : ℝ) (hs : 0 < s) (hg : 0 < g) (hu : 0 < u) (hne : 2 * log (g / √s) ≠ 0) :
    s * deriv (fun s ↦ u / (2 * log (g / √s))) s = (u / (2 * log (g / √s))) ^ 2 / u := by
  have hder : HasDerivAt (fun s ↦ u / (2 * log (g / √s))) _ s :=
    (hasDerivAt_const _ u).fun_div ((((hasDerivAt_const _ g).fun_div ((hasDerivAt_id' _).sqrt (by positivity)) (by positivity)).log (by positivity)).const_mul 2) hne
  rw [hder.deriv]
  field_simp
  rw [Real.sq_sqrt (by positivity)]
  ring

end LimitingTemperatureForAmorphisationByIon
